import Mathlib

/-!
# Fatigue life and local frequency exponent for two additive damage mechanisms

A model joint is cycled in shear, without pauses, at frequency f, with plastic strain range, temperature and waveform fixed. Two damage mechanisms are assumed. A cycle-dependent one alone would cause failure after Ns cycles; a time-dependent one alone would cause failure after time ts. The quantities f, Ns and ts are positive, and Ns and ts do not depend on f. Damage fractions are assumed to add linearly, with failure when their sum reaches 1. One cycle thus does damage 1/Ns + 1/(f·ts), and its reciprocal Nmix is the number of cycles to failure. The two contributions are equal at the crossover frequency Ns/ts. The symbol kaps stands for f/(f + Ns/ts). The local frequency exponent is defined as 1 − d ln Nmix/d ln f, by analogy with the exponent k of a power-law life proportional to f^(1−k). All derivatives are with respect to f.
-/

open Real

namespace FatigueLifeAndLocalFrequencyExponent

/-- The number of cycles to failure under both mechanisms is Nmix = Ns/(1 + (Ns/ts)/f), where Ns/ts is the crossover frequency. -/
theorem cycle_life_in_terms_of_crossover_frequency (f Ns ts Nmix : ℝ) (hf : 0 < f) (hNs : 0 < Ns) (hts : 0 < ts)
    (eNmix : Nmix = 1 / (1 / Ns + 1 / (f * ts))) :
    Nmix = Ns / (1 + Ns / ts / f) := by
  subst eNmix
  field_simp

/-- The local frequency exponent 1 − (f/Nmix)·dNmix/df equals kaps = f/(f + Ns/ts). -/
theorem local_frequency_exponent_eq_kaps (f Ns ts Nmix kaps : ℝ) (hf : 0 < f) (hNs : 0 < Ns) (hts : 0 < ts)
    (eNmix : Nmix = 1 / (1 / Ns + 1 / (f * ts))) (ekaps : kaps = f / (f + Ns / ts)) :
    1 - f * deriv (fun f ↦ 1 / (1 / Ns + 1 / (f * ts))) f / Nmix = kaps := by
  subst ekaps eNmix
  have hder : HasDerivAt (fun f ↦ 1 / (1 / Ns + 1 / (f * ts))) _ f :=
    (hasDerivAt_const _ 1).fun_div (((hasDerivAt_const _ 1).fun_div ((hasDerivAt_id' _).mul_const ts) (by positivity)).const_add (1 / Ns)) (by positivity)
  rw [hder.deriv]
  field_simp
  ring

/-- The share Nmix/Ns of the damage at failure that is due to the cycle-dependent mechanism equals kaps. -/
theorem cycle_dependent_damage_share_eq_kaps (f Ns ts Nmix kaps : ℝ) (hf : 0 < f) (hNs : 0 < Ns) (hts : 0 < ts)
    (eNmix : Nmix = 1 / (1 / Ns + 1 / (f * ts))) (ekaps : kaps = f / (f + Ns / ts)) :
    Nmix / Ns = kaps := by
  subst ekaps eNmix
  field_simp

/-- The derivative of the local exponent kaps with respect to ln f, written as f·d(kaps)/df, equals kaps·(1 − kaps). -/
theorem local_exponent_logistic_in_log_frequency (f Ns ts kaps : ℝ) (hf : 0 < f) (hNs : 0 < Ns) (hts : 0 < ts)
    (ekaps : kaps = f / (f + Ns / ts)) :
    f * deriv (fun f ↦ f / (f + Ns / ts)) f = kaps * (1 - kaps) := by
  subst ekaps
  have hder : HasDerivAt (fun f ↦ f / (f + Ns / ts)) _ f :=
    (hasDerivAt_id' _).fun_div ((hasDerivAt_id' _).add_const (Ns / ts)) (by positivity)
  rw [hder.deriv]
  field_simp

end FatigueLifeAndLocalFrequencyExponent
